import Mathlib

/-!
# Temperature of equal reducing strength of H₂/H₂O and CO/CO₂ gases

Two separate ideal gases at temperature T have partial pressure ratios A = p(H₂)/p(H₂O) and B = p(CO)/p(CO₂); L = ln(A/B), and r is the gas constant. The hydrogen gas's oxygen potential minus the CO gas's, per mole of O₂, is D = −2[ΔH − TΔS + rT·ln(A/B)]. Here ΔH and ΔS are the standard enthalpy and entropy of the shift reaction CO + H₂O → CO₂ + H₂.

The first theorem takes a constant reaction heat capacity change cp, with ΔH(T) = −hh + cp·(T−1) and ΔS(T) = −ss + cp·ln(T), temperature being measured in units of a reference temperature. The second takes constant ΔH = −hh and ΔS = −ss, so the gases are equally reducing (D = 0) at the crossing temperature T× = hh/(ss + r·L). All variables in the theorems are assumed positive.
-/

open Real

namespace TemperatureOfEqualReducingStrengthOf

/-- At fixed ratios A and B, and with a constant positive heat capacity change cp of the shift reaction, the derivative of D/T with respect to T equals 2ΔH(T)/T². -/
theorem deriv_oxygen_potential_difference_over_temperature (T r hh ss cp A B : ℝ) (hT : 0 < T) (hr : 0 < r) (hhh : 0 < hh) (hss : 0 < ss)
    (hcp : 0 < cp) (hA : 0 < A) (hB : 0 < B) :
    deriv (fun T ↦ (-2) * ((-hh) + cp * (T - 1) - T * ((-ss) + cp * log T) + r * T * log (A / B)) / T) T = 2 * ((-hh) + cp * (T - 1)) / T ^ 2 := by
  have hder : HasDerivAt (fun T ↦ (-2) * ((-hh) + cp * (T - 1) - T * ((-ss) + cp * log T) + r * T * log (A / B)) / T) _ T :=
    (((((((hasDerivAt_id' _).sub_const 1).const_mul cp).const_add (-hh)).fun_sub ((hasDerivAt_id' _).fun_mul ((((hasDerivAt_id' _).log (by positivity)).const_mul cp).const_add (-ss)))).fun_add (((hasDerivAt_id' _).const_mul r).mul_const (log (A / B)))).const_mul (-2)).fun_div (hasDerivAt_id' _) (by positivity)
  rw [hder.deriv]
  field_simp
  ring

/-- For constant negative ΔH = −hh and ΔS = −ss and for L > 0, the derivative of the crossing temperature T× with respect to L = ln(A/B) equals −r·(T×)²/hh, that is, r·(T×)²/ΔH. -/
theorem deriv_crossing_temperature_wrt_log_ratio (L r hh ss : ℝ) (hL : 0 < L) (hr : 0 < r) (hhh : 0 < hh) (hss : 0 < ss) :
    deriv (fun L ↦ hh / (ss + r * L)) L = (-r) * (hh / (ss + r * L)) ^ 2 / hh := by
  have hder : HasDerivAt (fun L ↦ hh / (ss + r * L)) _ L :=
    (hasDerivAt_const _ hh).fun_div (((hasDerivAt_id' _).const_mul r).const_add ss) (by positivity)
  rw [hder.deriv]
  field_simp
  ring

end TemperatureOfEqualReducingStrengthOf
